import Mathlib

/-!
# Carrier currents and plasma slope in the base of a bipolar transistor

The lightly doped n-base of an insulated-gate bipolar transistor holds a neutral plasma with equal electron and hole densities. The position x runs from the collector junction at x = 0 to the edge of the depletion layer at x = w, and currents are positive along +x.

In the current theorems, p is the local plasma density, g its derivative with respect to x, j the total current density, q0 the elementary charge and vt the thermal voltage kT/q. The hole diffusivity is dp, and bb is the ratio of electron to hole mobility. By the Einstein relation the electron diffusivity is bb·dp and the mobilities are bb·dp/vt and dp/vt. Ef is the electric field at which the electron and hole currents add up to j.

In the slope theorem, p is instead the plasma density at x = 0, and ell is the ambipolar diffusion length for a constant carrier lifetime.
-/

open Real

namespace CarrierCurrentsAndPlasmaSlopeIn

/-- The drift and diffusion currents of the electrons add up to the fraction bb/(1 + bb) of the total current plus a diffusion term with the ambipolar diffusivity 2·bb·dp/(1 + bb). -/
theorem electron_current_eq_share_of_total_plus_ambipolar_diffusion (p bb dp vt j q0 g Ef : ℝ) (hp : 0 < p) (hbb : 0 < bb) (hdp : 0 < dp) (hvt : 0 < vt)
    (hj : 0 < j) (hq0 : 0 < q0)
    (eEf : Ef = (j - q0 * (bb * dp - dp) * g) * vt / (q0 * (bb * dp + dp) * p)) :
    q0 * bb * dp / vt * p * Ef + q0 * bb * dp * g = bb * j / (1 + bb) + q0 * (2 * bb * dp / (1 + bb)) * g := by
  subst eEf
  field_simp
  ring

/-- The drift and diffusion currents of the holes add up to the fraction 1/(1 + bb) of the total current minus a diffusion term with the ambipolar diffusivity 2·bb·dp/(1 + bb). -/
theorem hole_current_eq_share_of_total_minus_ambipolar_diffusion (p bb dp vt j q0 g Ef : ℝ) (hp : 0 < p) (hbb : 0 < bb) (hdp : 0 < dp) (hvt : 0 < vt)
    (hj : 0 < j) (hq0 : 0 < q0)
    (eEf : Ef = (j - q0 * (bb * dp - dp) * g) * vt / (q0 * (bb * dp + dp) * p)) :
    q0 * dp / vt * p * Ef - q0 * dp * g = j / (1 + bb) - q0 * (2 * bb * dp / (1 + bb)) * g := by
  subst eEf
  field_simp
  ring

/-- For the plasma profile p·sinh((w − x)/ell)/sinh(w/ell), the negative of the slope at the collector junction is p/(ell·tanh(w/ell)). -/
theorem neg_slope_at_collector_of_sinh_profile (w ell p : ℝ) (hw : 0 < w) (hell : 0 < ell) (hp : 0 < p) :
    -deriv (fun x ↦ p * sinh ((w - x) / ell) / sinh (w / ell)) 0 = p / (ell * tanh (w / ell)) := by
  have hder : HasDerivAt (fun x ↦ p * sinh ((w - x) / ell) / sinh (w / ell)) _ 0 :=
    ((((hasDerivAt_id' _).const_sub w).div_const ell).sinh.const_mul p).div_const (sinh (w / ell))
  rw [hder.deriv]
  simp only [Real.sinh_eq, Real.cosh_eq, Real.tanh_eq_sinh_div_cosh]
  field_simp
  ring

end CarrierCurrentsAndPlasmaSlopeIn
